import Mathlib

/-!
# Geometric birefringence of a well-confined rectangular waveguide

A core of refractive index a lies in a uniform cladding of index b < a; both are lossless, isotropic and stress-free. L is the vacuum wavelength, k = 2π/L, g = k√(a² − b²) and ρ = b²/a².

The fundamental mode of a slab of thickness d has transverse wavenumber κ obeying κd + 2 arctan(sq/√(1 − q²)) = π. Here q = κ/g, and s is 1 for s polarisation and ρ for p polarisation.

A rectangular core of width w and height h is treated as two slabs, neglecting the minor transverse electric field and the corner regions. For gw, gh ≫ 1 and w ≠ h, the birefringence is n_TE − n_TM ≈ C(1/h³ − 1/w³)(1 − δ), with C = 4π²(1 − ρ)/(2ak²g) and δ = 3(1 + ρ)(1 − q⁴)/[(1 − q³)g·min(w,h)]. In δ and the last theorem, q instead means min(w,h)/max(w,h).
-/

open Real

namespace GeometricBirefringenceOfAWellConfined

/-- For s > 0, the term arctan(sq/√(1 − q²)) of the slab mode equation has derivative s with respect to q = κ/g at q = 0. -/
theorem slab_wall_phase_slope_at_zero (s : ℝ) (hs : 0 < s) (hne : √(1 - 0 ^ 2) ≠ 0) :
    deriv (fun q ↦ arctan (s * q / √(1 - q ^ 2))) 0 = s := by
  have hder : HasDerivAt (fun q ↦ arctan (s * q / √(1 - q ^ 2))) _ 0 :=
    (((hasDerivAt_id' _).const_mul s).fun_div ((((hasDerivAt_id' _).fun_pow 2).const_sub 1).sqrt (by positivity)) (by positivity)).arctan
  rw [hder.deriv]
  ring

/-- With k = 2π/L, the coefficient C = 4π²(1 − b²/a²)/(2ak³√(a² − b²)) equals L³√(a² − b²)/(4πa³), for positive L, a and b and a nonzero denominator. -/
theorem birefringence_coefficient_in_terms_of_wavelength (L a b : ℝ) (hL : 0 < L) (ha : 0 < a) (hb : 0 < b)
    (hne : 2 * a * (2 * π / L) ^ 3 * √(a ^ 2 - b ^ 2) ≠ 0) :
    4 * π ^ 2 * (1 - b ^ 2 / a ^ 2) / (2 * a * (2 * π / L) ^ 3 * √(a ^ 2 - b ^ 2)) = L ^ 3 * √(a ^ 2 - b ^ 2) / (4 * π * a ^ 3) := by
  grind

/-- For a side ratio q > 0 with q³ ≠ 1, the factor (1 − q⁴)/(1 − q³) in the relative correction δ equals 1 + q³/(1 + q + q²). -/
theorem aspect_ratio_factor_eq_one_add_fraction (q : ℝ) (hq : 0 < q) (hne : 1 - q ^ 3 ≠ 0) :
    (1 - q ^ 4) / (1 - q ^ 3) = 1 + q ^ 3 / (1 + q + q ^ 2) := by
  field_simp
  ring

end GeometricBirefringenceOfAWellConfined
